import Mathlib

/-!
# A charged sphere levitated in a plasma sheath: radial field, net force and weight per unit charge

A small, homogeneous, negatively charged sphere in the sheath above a horizontal electrode feels only its weight and the sheath field. That field is taken as uniform across the sphere, and the sphere's own field as unscreened. Units are SI.

Ef is the downward sheath field strength and V0 the sheath potential, both at the height of the centre. r is the distance from the centre, and u = cos θ, with θ measured from the upward vertical. B0 and B1 are the coefficients of the monopole term B0/r and dipole term B1·u/r² of the outside potential.

aa is the sphere's radius, rh its mass density, gg the gravitational acceleration and ep the vacuum permittivity. ph is the magnitude of the negative mean surface potential relative to V0. The charge magnitude 4π·ep·aa·ph, the upward electric force 4π·ep·aa·ph·Ef and the weight (4/3)π·aa³·rh·gg are taken as given.
-/

open Real

namespace AChargedSphereLevitatedInA

/-- For the potential V0 + Ef·r·u + B0/r + B1·u/r², with the quadrupole coefficient set to zero, the radial field (minus the derivative with respect to r) is B0/r² + (−Ef + 2·B1/r³)·u. -/
theorem radial_field_of_uniform_monopole_and_dipole_terms (r Ef u B0 B1 V0 : ℝ) (hr : 0 < r) (hEf : 0 < Ef) :
    -deriv (fun r ↦ V0 + Ef * r * u + B0 / r + B1 * u / r ^ 2 + 0 * (3 * u ^ 2 - 1) / (2 * r ^ 3)) r = B0 / r ^ 2 + ((-Ef) + 2 * B1 / r ^ 3) * u := by
  have hder : HasDerivAt (fun r ↦ V0 + Ef * r * u + B0 / r + B1 * u / r ^ 2 + 0 * (3 * u ^ 2 - 1) / (2 * r ^ 3)) _ r :=
    ((((((hasDerivAt_id' _).const_mul Ef).mul_const u).const_add V0).fun_add ((hasDerivAt_const _ B0).fun_div (hasDerivAt_id' _) (by positivity))).fun_add ((hasDerivAt_const _ (B1 * u)).fun_div ((hasDerivAt_id' _).fun_pow 2) (by positivity))).fun_add ((hasDerivAt_const _ (0 * (3 * u ^ 2 - 1))).fun_div (((hasDerivAt_id' _).fun_pow 3).const_mul 2) (by positivity))
  rw [hder.deriv]
  field_simp
  ring

/-- The upward electric force on the sphere minus its weight equals (4/3)π·aa·rh·gg times the difference 3·ep·ph·Ef/(rh·gg) − aa². -/
theorem net_upward_force_factored (Ef ep aa ph rh gg : ℝ) (hEf : 0 < Ef) (hep : 0 < ep) (haa : 0 < aa) (hph : 0 < ph)
    (hrh : 0 < rh) (hgg : 0 < gg) :
    4 * π * ep * aa * ph * Ef - 4 * π * aa ^ 3 * rh * gg / 3 = 4 * π * aa * rh * gg / 3 * (3 * ep * ph * Ef / (rh * gg) - aa ^ 2) := by
  field_simp

/-- The weight of the sphere divided by the magnitude of its charge equals rh·gg·aa²/(3·ep·ph). -/
theorem weight_per_unit_charge (ep aa ph rh gg : ℝ) (hep : 0 < ep) (haa : 0 < aa) (hph : 0 < ph) (hrh : 0 < rh)
    (hgg : 0 < gg) :
    4 * π * aa ^ 3 * rh * gg / 3 / (4 * π * ep * aa * ph) = rh * gg * aa ^ 2 / (3 * ep * ph) := by
  field_simp

end AChargedSphereLevitatedInA
